import Mathlib

/-!
# Hole filling of a trap in a p⁺-n junction during an injection pulse

The n side of a GaAs p⁺-n junction contains a hole trap. Each trap holds either an electron or a hole, and all hold electrons before an injection pulse brings constant, uniform carrier densities to them. Emission during the pulse is neglected. At time t after the start of the pulse, a is the hole capture rate of an electron-filled trap and b the electron capture rate of a hole-filled trap.

The capture coefficients are u for holes and v for electrons, and pd is the injected hole density. The net density of positive fixed charge, in units of the elementary charge and with all traps electron-filled, is nd. Neutrality, with the trapped charge neglected, makes the electron density nd + pd. Thus a = u·pd and b = v·(nd + pd), and after a long pulse the fraction of traps holding a hole is a/(a + b).
-/

open Real

namespace HoleFillingOfATrapIn

/-- The hole-filled fraction h(t) = a/(a + b) · (1 − exp(−(a + b)t)) satisfies the capture rate equation dh/dt = a(1 − h) − b·h at every time t > 0. -/
theorem hole_filling_satisfies_capture_rate_equation (a b t : ℝ) (ha : 0 < a) (hb : 0 < b) (ht : 0 < t) :
    deriv (fun t ↦ a / (a + b) * (1 - exp ((-(a + b)) * t))) t = a * (1 - a / (a + b) * (1 - exp ((-(a + b)) * t))) - b * a / (a + b) * (1 - exp ((-(a + b)) * t)) := by
  have hder : HasDerivAt (fun t ↦ a / (a + b) * (1 - exp ((-(a + b)) * t))) _ t :=
    (((hasDerivAt_id' _).const_mul (-(a + b))).exp.const_sub 1).const_mul (a / (a + b))
  rw [hder.deriv]
  field_simp
  ring

/-- With electron density nd + pd, the long-pulse hole filling equals u/(u + v) · pd/(pd + p_h), where p_h = v·nd/(u + v). -/
theorem long_pulse_filling_eq_saturation_form (u v pd nd : ℝ) (hu : 0 < u) (hv : 0 < v) (hpd : 0 < pd) (hnd : 0 < nd) :
    u * pd / (u * pd + v * (nd + pd)) = u / (u + v) * pd / (pd + v * nd / (u + v)) := by
  field_simp
  ring

end HoleFillingOfATrapIn
